import Mathlib

/-!
# Branching model of gelation in a randomly crosslinked resist

A resist of linear chains is crosslinked at random. Chains of n units have number fraction (1 − ps)·psⁿ⁻¹, with 0 < ps < 1. Each unit independently carries one crosslink with probability qs, otherwise none. The resist is infinitely large, chains do not break, and finite molecules contain no loops.

Let v be the probability that a chain entered through a crosslink leads to finitely many units, not following that crosslink backward. Each of the chain's two independent arms opens no infinite path with probability rs = (1 − ps)/(1 − ps·(1 − qs + qs·v)), so v = rs². Eliminating v and clearing the denominator gives the closed equation ps·qs·rs·(1 − rs²) = (1 − ps)·(1 − rs).

An entered chain carries on average 2·ps·qs/(1 − ps) further crosslinks; at the gel point this number is 1.
-/

open Real

namespace BranchingModelOfGelationInA

/-- The difference of the two sides of the closed equation for the arm probability rs factors into (1 − rs) times ps·qs·rs·(1 + rs) − (1 − ps). -/
theorem closed_equation_for_arm_probability_factors (ps qs rs : ℝ) (hps : 0 < ps) (hqs : 0 < qs) (hrs : 0 < rs) :
    ps * qs * rs * (1 - rs ^ 2) - (1 - ps) * (1 - rs) = (1 - rs) * (ps * qs * rs * (1 + rs) - (1 - ps)) := by
  ring

/-- The squared arm probability ((1 − ps)/(1 − ps·(1 − qs + qs·v)))², as a function of v, has derivative 2·ps·qs/(1 − ps) at v = 1. This is the expression for the mean number of further crosslinks on an entered chain. -/
theorem slope_of_squared_arm_probability_at_one_eq_mean_further_crosslinks (ps qs : ℝ) (hps : 0 < ps) (hqs : 0 < qs) (hne : 1 - ps * (1 - qs + qs * 1) ≠ 0)
    (hne1 : 1 - ps ≠ 0) :
    deriv (fun v ↦ ((1 - ps) / (1 - ps * (1 - qs + qs * v))) ^ 2) 1 = 2 * ps * qs / (1 - ps) := by
  have hder : HasDerivAt (fun v ↦ ((1 - ps) / (1 - ps * (1 - qs + qs * v))) ^ 2) _ 1 :=
    ((hasDerivAt_const _ (1 - ps)).fun_div (((((hasDerivAt_id' _).const_mul qs).const_add (1 - qs)).const_mul ps).const_sub 1) (by positivity)).fun_pow 2
  rw [hder.deriv]
  grind

end BranchingModelOfGelationInA
